import Mathlib

/-!
# Etch selectivity of InGaAs over an InAlAs stop layer cleared by ions

InGaAs is plasma-etched down to an InAlAs stop whose uncovered aluminium can form site-blocking fluoride. Sites are independent; blocked ones do not etch until ions clear them. Selectivity is the InGaAs etch rate divided by the stop's.

Per site, az and kz are the blocking and clearing rates; tz is time. The model's steady selectivity Sz = 1 + pz·xz·nz·Rz/(Ybz·Jz) is a premise. Here xz is the aluminium fraction, nz group-III atoms per volume, Jz ion flux, Ez ion energy. Rz, both layers' open-surface etch rate, has spontaneous part Rcz. The per-ion etch and clearing yields Yez, Ybz follow assumed square-root laws with prefactors Aez, Abz and threshold energies Eez, Ebz. Aluminium blocks with probability pz, set by the halogen flux's fluorine fraction fz and the preference gz for fluorine over chlorine. For unequal open rates, rz is InGaAs's, rstar the stop's; rbz = Ybz·Jz/(pz·xz·nz) is the clearing-limited etch rate.
-/

open Real

namespace EtchSelectivityOfIngaasOverAn

/-- At positive times, the blocked fraction θ = az/(az + kz)·(1 − exp(−(az + kz)·tz)) satisfies the site balance dθ/dtz = az·(1 − θ) − kz·θ. -/
theorem blocked_fraction_satisfies_site_balance (az kz tz : ℝ) (haz : 0 < az) (hkz : 0 < kz) (htz : 0 < tz) :
    deriv (fun tz ↦ az / (az + kz) * (1 - exp ((-(az + kz)) * tz))) tz = az * (1 - az / (az + kz) * (1 - exp ((-(az + kz)) * tz))) - kz * az / (az + kz) * (1 - exp ((-(az + kz)) * tz)) := by
  have hder : HasDerivAt (fun tz ↦ az / (az + kz) * (1 - exp ((-(az + kz)) * tz))) _ tz :=
    (((hasDerivAt_id' _).const_mul (-(az + kz))).exp.const_sub 1).const_mul (az / (az + kz))
  rw [hder.deriv]
  field_simp
  ring

/-- The excess Sz − 1 of the steady selectivity equals pz·xz times the sum of a spontaneous-etch term nz·Rcz/(Ybz·Jz) and the ratio Yez/Ybz of etch yield to clearing yield. -/
theorem excess_selectivity_splits_into_spontaneous_and_ion_driven_terms (xz nz Jz Rcz Aez Abz Eez Ebz gz fz Ez Yez Rz Ybz pz Sz : ℝ) (hxz : 0 < xz)
    (hnz : 0 < nz) (hJz : 0 < Jz) (hRcz : 0 < Rcz) (hAez : 0 < Aez) (hAbz : 0 < Abz)
    (hEez : 0 < Eez) (hEbz : 0 < Ebz) (hgz : 0 < gz) (hfz : 0 < fz) (hEz : 0 < Ez)
    (hne : gz * fz + 1 - fz ≠ 0) (hne1 : Ybz * Jz ≠ 0) (hne2 : Ybz ≠ 0)
    (eYez : Yez = Aez * (√(Ez / Eez) - 1)) (eRz : Rz = Rcz + Yez * Jz / nz)
    (eYbz : Ybz = Abz * (√(Ez / Ebz) - 1)) (epz : pz = gz * fz / (gz * fz + 1 - fz))
    (eSz : Sz = 1 + pz * xz * nz * Rz / (Ybz * Jz)) :
    Sz - 1 = pz * xz * (nz * Rcz / (Ybz * Jz) + Yez / Ybz) := by
  subst eSz epz eYbz eRz eYez
  field_simp
  ring

/-- The logarithmic sensitivity of the steady selectivity to the aluminium fraction, (xz/Sz)·∂Sz/∂xz, equals 1 − 1/Sz. -/
theorem selectivity_sensitivity_to_aluminium_fraction (xz nz Jz Rcz Aez Abz Eez Ebz gz fz Ez Yez Rz Ybz pz Sz : ℝ) (hxz : 0 < xz)
    (hnz : 0 < nz) (hJz : 0 < Jz) (hRcz : 0 < Rcz) (hAez : 0 < Aez) (hAbz : 0 < Abz)
    (hEez : 0 < Eez) (hEbz : 0 < Ebz) (hgz : 0 < gz) (hfz : 0 < fz) (hEz : 0 < Ez)
    (hne : gz * fz + 1 - fz ≠ 0) (hne1 : Ybz * Jz ≠ 0) (hne2 : Sz ≠ 0)
    (hne3 : Abz * (√(Ez / Ebz) - 1) * Jz ≠ 0) (eYez : Yez = Aez * (√(Ez / Eez) - 1))
    (eRz : Rz = Rcz + Yez * Jz / nz) (eYbz : Ybz = Abz * (√(Ez / Ebz) - 1))
    (epz : pz = gz * fz / (gz * fz + 1 - fz)) (eSz : Sz = 1 + pz * xz * nz * Rz / (Ybz * Jz)) :
    xz * deriv (fun xz ↦ 1 + gz * fz / (gz * fz + 1 - fz) * xz * nz * (Rcz + Aez * (√(Ez / Eez) - 1) * Jz / nz) / (Abz * (√(Ez / Ebz) - 1) * Jz)) xz / Sz = 1 - 1 / Sz := by
  subst eSz epz eYbz eRz eYez
  have hder : HasDerivAt (fun xz ↦ 1 + gz * fz / (gz * fz + 1 - fz) * xz * nz * (Rcz + Aez * (√(Ez / Eez) - 1) * Jz / nz) / (Abz * (√(Ez / Ebz) - 1) * Jz)) _ xz :=
    (((((hasDerivAt_id' _).const_mul (gz * fz / (gz * fz + 1 - fz))).mul_const nz).mul_const (Rcz + Aez * (√(Ez / Eez) - 1) * Jz / nz)).div_const (Abz * (√(Ez / Ebz) - 1) * Jz)).const_add 1
  rw [hder.deriv]
  grind

/-- For the steady selectivity S = rz/rstar + rz/rbz, the logarithmic sensitivity to the stop's open rate, (rstar/S)·∂S/∂rstar, equals −1/(1 + rz/rbz) at rstar = rz. This is −1/S at that point. -/
theorem selectivity_sensitivity_to_stop_open_rate_at_equal_rates (rz rbz : ℝ) (hrz : 0 < rz) (hrbz : 0 < rbz) :
    rz * deriv (fun rstar ↦ rz / rstar + rz / rbz) rz / (rz / rz + rz / rbz) = (-1) / (1 + rz / rbz) := by
  have hder : HasDerivAt (fun rstar ↦ rz / rstar + rz / rbz) _ rz :=
    ((hasDerivAt_const _ rz).fun_div (hasDerivAt_id' _) (by positivity)).add_const (rz / rbz)
  rw [hder.deriv]
  field_simp
  ring

end EtchSelectivityOfIngaasOverAn
